import Mathlib

/-!
# Germanium nitride from ammonia or nitrogen: effects of cracking and total pressure

Germanium nitride can form from ammonia, 3 Ge + 4 NH₃ ⇌ Ge₃N₄ + 6 H₂, or from nitrogen, 3 Ge + 2 N₂ ⇌ Ge₃N₄. The gas is an ideal mixture of NH₃, H₂ and N₂, and the solids are pure phases with activity 1. P is the total pressure divided by the standard pressure of 1 bar, and the partial pressures p are divided by it too. For the cracking of ammonia, 2 NH₃ → N₂ + 3 H₂, y is the mole fraction of NH₃ in a feed of NH₃ and N₂, and x is the fraction of this NH₃ that has cracked before the gas reaches the germanium. For the effect of total pressure, a, b and d are the amounts of NH₃, H₂ and N₂ in the gas, so that p(NH₃) = P·a/(a + b + d), and likewise for the others.
-/

open Real

namespace GermaniumNitrideFromAmmoniaOrNitrogen

/-- The logarithm of p(NH₃)/p(H₂)^(3/2), written out in terms of x, y and P, has the derivative −1/(1 − x) + y/(2(1 + yx)) − 3/(2x) with respect to the cracked fraction x. -/
theorem deriv_log_ammonia_hydrogen_ratio_wrt_cracked_fraction (P x y : ℝ) (hP : 0 < P) (hx : 0 < x) (hy : 0 < y) (hne : 1 - x ≠ 0) :
    deriv (fun x ↦ log y + log (1 - x) + log (1 + y * x) / 2 - 3 * log (3 * y * x / 2) / 2 - log P / 2) x = (-1) / (1 - x) + y / (2 * (1 + y * x)) - 3 / (2 * x) := by
  have hder : HasDerivAt (fun x ↦ log y + log (1 - x) + log (1 + y * x) / 2 - 3 * log (3 * y * x / 2) / 2 - log P / 2) _ x :=
    ((((((hasDerivAt_id' _).const_sub 1).log hne).const_add (log y)).fun_add (((((hasDerivAt_id' _).const_mul y).const_add 1).log (by positivity)).div_const 2)).fun_sub ((((((hasDerivAt_id' _).const_mul (3 * y)).div_const 2).log (by positivity)).const_mul 3).div_const 2)).sub_const (log P / 2)
  rw [hder.deriv]
  field_simp

/-- At fixed gas composition, the logarithm of the reaction quotient p(H₂)⁶/p(NH₃)⁴ for nitride formation from ammonia has slope 2 against ln P. -/
theorem log_quotient_ammonia_route_pressure_slope (a b d P : ℝ) (ha : 0 < a) (hb : 0 < b) (hd : 0 < d) (hP : 0 < P) :
    P * deriv (fun P ↦ 6 * log (P * b / (a + b + d)) - 4 * log (P * a / (a + b + d))) P = 2 := by
  have hder : HasDerivAt (fun P ↦ 6 * log (P * b / (a + b + d)) - 4 * log (P * a / (a + b + d))) _ P :=
    (((((hasDerivAt_id' _).mul_const b).div_const (a + b + d)).log (by positivity)).const_mul 6).fun_sub (((((hasDerivAt_id' _).mul_const a).div_const (a + b + d)).log (by positivity)).const_mul 4)
  rw [hder.deriv]
  field_simp
  ring

/-- At fixed gas composition, the logarithm of the reaction quotient 1/p(N₂)² for nitride formation from nitrogen has slope −2 against ln P. -/
theorem log_quotient_nitrogen_route_pressure_slope (a b d P : ℝ) (ha : 0 < a) (hb : 0 < b) (hd : 0 < d) (hP : 0 < P) :
    P * deriv (fun P ↦ (-2) * log (P * d / (a + b + d))) P = -2 := by
  have hder : HasDerivAt (fun P ↦ (-2) * log (P * d / (a + b + d))) _ P :=
    ((((hasDerivAt_id' _).mul_const d).div_const (a + b + d)).log (by positivity)).const_mul (-2)
  rw [hder.deriv]
  field_simp

end GermaniumNitrideFromAmmoniaOrNitrogen
